import Mathlib

/-!
# High-frequency reflectivity of a doped semiconductor

Light falls from vacuum at normal incidence on a nonmagnetic doped semiconductor that fills a half-space. Its free carriers respond linearly and locally, and their collisions are neglected. All other charges together give the constant real relative permittivity ei, which is greater than 1. The total relative permittivity is ei · (1 − v), where v = ωp²/ω², ω is the angular frequency of the light and ωp is the angular frequency at which the total permittivity is zero. Above ωp the refractive index is n = √(ei · (1 − v)) and the reflectivity is ((n − 1)/(n + 1))². The high-frequency limit is v = 0, and rho is the square root of the reflectivity in this limit.
-/

open Real

namespace HighFrequencyReflectivityOfADoped

/-- The derivative of the reflectivity with respect to v, taken at v = 0 and with its sign reversed, is 2√ei (√ei − 1)/(√ei + 1)³. -/
theorem neg_deriv_reflectivity_at_high_frequency_limit (ei : ℝ) (hei : 0 < ei) (hne : √(ei * (1 - 0)) + 1 ≠ 0) :
    -deriv (fun v ↦ ((√(ei * (1 - v)) - 1) / (√(ei * (1 - v)) + 1)) ^ 2) 0 = 2 * √ei * (√ei - 1) / (√ei + 1) ^ 3 := by
  have hder : HasDerivAt (fun v ↦ ((√(ei * (1 - v)) - 1) / (√(ei * (1 - v)) + 1)) ^ 2) _ 0 :=
    ((((((hasDerivAt_id' _).const_sub 1).const_mul ei).sqrt (by positivity)).sub_const 1).fun_div (((((hasDerivAt_id' _).const_sub 1).const_mul ei).sqrt (by positivity)).add_const 1) (by positivity)).fun_pow 2
  rw [hder.deriv]
  grind

/-- When the background permittivity is written as ((1 + rho)/(1 − rho))², its excess over the vacuum value 1 is 4 rho/(1 − rho)². -/
theorem background_permittivity_sub_one_from_reflectivity (rho : ℝ) (hrho : 0 < rho) (hne : 1 - rho ≠ 0) (hne1 : (1 - rho) ^ 2 ≠ 0) :
    ((1 + rho) / (1 - rho)) ^ 2 - 1 = 4 * rho / (1 - rho) ^ 2 := by
  field_simp
  ring

end HighFrequencyReflectivityOfADoped
